import Mathlib

/-!
# Thermal noise of a current-mode detector pixel at matched transistor width

A signal charge sits on an isolated sensor node of capacitance Cp, connected to the gate of a transistor of transconductance gm, whose drain current is integrated for a time Tw. The channel noise is white, with one-sided density 4·th·gam·gm, where th is the thermal energy (Boltzmann's constant times temperature) and gam is the constant channel noise factor. For linear response, and without reset and flicker noise, the input-referred charge variance is 2·gam·th·Cp²/(gm·Tw).

The transistor width w is varied at fixed channel length, overdrive, gam, th and Tw. Then Cp = C0 + a·w and gm = b·w, where C0 is the width-independent node capacitance, a the gate capacitance per unit width and b the transconductance per unit width. The variance becomes (2·gam·th/Tw)·(C0 + a·w)²/(b·w). All parameters are positive.
-/

open Real

namespace ThermalNoiseOfACurrentMode

/-- The width-dependent factor (C0 + a·w)²/(b·w) of the charge variance has zero derivative with respect to w at w = C0/a, the width at which the gate capacitance equals the rest of the node capacitance. -/
theorem noise_variance_stationary_at_matched_width (C0 a b : ℝ) (hC0 : 0 < C0) (ha : 0 < a) (hb : 0 < b) :
    deriv (fun w ↦ (C0 + a * w) ^ 2 / (b * w)) (C0 / a) = 0 := by
  have hder : HasDerivAt (fun w ↦ (C0 + a * w) ^ 2 / (b * w)) _ (C0 / a) :=
    ((((hasDerivAt_id' _).const_mul a).const_add C0).fun_pow 2).fun_div ((hasDerivAt_id' _).const_mul b) (by positivity)
  rw [hder.deriv]
  field_simp
  ring

/-- At the width w = C0/a, the input-referred charge variance equals 8·gam·th·C0·a/(b·Tw). -/
theorem noise_variance_at_matched_width (Tw gam th C0 a b : ℝ) (hTw : 0 < Tw) (hgam : 0 < gam) (hth : 0 < th) (hC0 : 0 < C0)
    (ha : 0 < a) (hb : 0 < b) :
    2 * gam * th / Tw * (C0 + a * (C0 / a)) ^ 2 / (b * (C0 / a)) = 8 * gam * th * C0 * a / (b * Tw) := by
  field_simp
  ring

end ThermalNoiseOfACurrentMode
